import Mathlib

/-!
# Self-screening in GW for one electron on two sites, and its cancellation by the vertex

One spin-up electron occupies two sites with hopping t and on-site repulsion U, both positive. In the GW approximation, built on the random-phase approximation (RPA), it spuriously screens itself. The theorems relate closed forms that are taken as given (ħ=1).

In the channel odd between the sites, at frequency w, chi is the polarisation bubble, Gam the spin-up vertex, and Wtrue the screened interaction with polarisability chi·Gam. The RPA screened interaction has its pole at hh = √(4t²+2tU).

The remaining symbols use t as the energy unit: u = U/t is the coupling and xx = hh/t. The GW correlation self-energy of the bonding level has a pole with residue gsq, lying DD above the unshifted level. The downward on-shell shift of that level is don, and Ecf is the RPA correlation energy.
-/

open Real

namespace SelfScreeningInGwForOne

/-- The two-pole form ½[1/(w − 2t) − 1/(w + 2t)] of the polarisation bubble equals 2t/(w² − 4t²), for positive w other than 2t. -/
theorem bubble_eq_sum_of_two_poles (t w chi : ℝ) (ht : 0 < t) (hw : 0 < w) (hne : w ^ 2 - 4 * t ^ 2 ≠ 0)
    (hne1 : w - 2 * t ≠ 0) (echi : chi = 2 * t / (w ^ 2 - 4 * t ^ 2)) :
    (1 / (w - 2 * t) - 1 / (w + 2 * t)) / 2 = chi := by
  subst echi
  grind

/-- In units of t, the downward on-shell GW shift gsq/DD of the bonding level equals (u/4)(1 − 2/xx). -/
theorem on_shell_shift_closed_form (u xx DD don gsq : ℝ) (hu : 0 < u) (exx : xx = √(4 + 2 * u)) (eDD : DD = 2 + xx)
    (edon : don = u / 4 * (1 - 2 / xx)) (egsq : gsq = u ^ 2 / (2 * xx)) :
    gsq / DD = don := by
  subst egsq edon eDD exx
  grind

/-- In units of t, the expression (xx − 2)/2 − u/4 for the RPA correlation energy equals −(xx − 2)²/8. -/
theorem rpa_correlation_energy_eq_negative_square (u xx Ecf : ℝ) (hu : 0 < u) (exx : xx = √(4 + 2 * u)) (eEcf : Ecf = (-(xx - 2) ^ 2) / 8) :
    (xx - 2) / 2 - u / 4 = Ecf := by
  subst eEcf exx
  grind

/-- With the vertex Gam = 1/(1 + U·chi) in the polarisability, the screened interaction U/(1 − U·chi·Gam) equals U(1 + U·chi), at positive frequencies where the denominators are nonzero. -/
theorem screened_interaction_with_vertex_linear_in_bubble (t U w chi Gam Wtrue : ℝ) (ht : 0 < t) (hU : 0 < U) (hw : 0 < w)
    (hne : w ^ 2 - 4 * t ^ 2 ≠ 0) (hne1 : 1 + U * chi ≠ 0) (hne2 : 1 - U * chi * Gam ≠ 0)
    (echi : chi = 2 * t / (w ^ 2 - 4 * t ^ 2)) (eGam : Gam = 1 / (1 + U * chi))
    (eWtrue : Wtrue = U / (1 - U * chi * Gam)) :
    Wtrue = U * (1 + U * chi) := by
  subst eWtrue eGam echi
  grind

/-- The screened interaction that includes the vertex, multiplied by the spin-up vertex, equals the bare repulsion U, at positive frequencies where the denominators are nonzero. -/
theorem screened_interaction_times_vertex_eq_bare (t U w chi Gam Wtrue : ℝ) (ht : 0 < t) (hU : 0 < U) (hw : 0 < w)
    (hne : w ^ 2 - 4 * t ^ 2 ≠ 0) (hne1 : 1 + U * chi ≠ 0) (hne2 : 1 - U * chi * Gam ≠ 0)
    (echi : chi = 2 * t / (w ^ 2 - 4 * t ^ 2)) (eGam : Gam = 1 / (1 + U * chi))
    (eWtrue : Wtrue = U / (1 - U * chi * Gam)) :
    Wtrue * Gam = U := by
  subst eWtrue eGam echi
  grind

/-- At w = 0, the expression 4t²U³/[(w² − 4t²)(w² − hh²)] for the RPA screened interaction minus the one including the vertex equals U³/hh². -/
theorem static_screening_error_closed_form (t U hh : ℝ) (ht : 0 < t) (hU : 0 < U)
    (hne : (0 ^ 2 - 4 * t ^ 2) * (0 ^ 2 - (√(4 * t ^ 2 + 2 * t * U)) ^ 2) ≠ 0)
    (ehh : hh = √(4 * t ^ 2 + 2 * t * U)) :
    4 * t ^ 2 * U ^ 3 / ((0 ^ 2 - 4 * t ^ 2) * (0 ^ 2 - (√(4 * t ^ 2 + 2 * t * U)) ^ 2)) = U ^ 3 / hh ^ 2 := by
  subst ehh
  field_simp
  ring

/-- At zero frequency and for U ≠ 2t, the spin-up vertex 1/(1 + U·chi) equals 1/(1 − U/(2t)). -/
theorem static_vertex_closed_form (t U : ℝ) (ht : 0 < t) (hU : 0 < U) (hne : 1 + U * (2 * t / (0 ^ 2 - 4 * t ^ 2)) ≠ 0)
    (hne1 : 0 ^ 2 - 4 * t ^ 2 ≠ 0) (hne2 : 1 - U / (2 * t) ≠ 0) :
    1 / (1 + U * (2 * t / (0 ^ 2 - 4 * t ^ 2))) = 1 / (1 - U / (2 * t)) := by
  grind

/-- In units of t, the upward shift u²/16 from unscreened second-order exchange minus the downward on-shell GW shift don equals u²[1/16 − 1/(2·xx·(xx + 2))]. -/
theorem residual_shift_after_bare_exchange (u xx don : ℝ) (hu : 0 < u) (exx : xx = √(4 + 2 * u)) (edon : don = u / 4 * (1 - 2 / xx)) :
    u ^ 2 / 16 - don = u ^ 2 * (1 / 16 - 1 / (2 * xx * (xx + 2))) := by
  subst edon exx
  grind

end SelfScreeningInGwForOne
